import Mathlib

/-!
# Diffusion of a dissolved metal to internal sinks and wafer faces

A metal diffuses with diffusivity D(t) in a cooling wafer of uniform temperature and half-thickness hh; z is the coordinate from the midplane. Dilute spheres of radius a and uniform number density n capture it independently at the steady diffusion-limited rate. Spheres and open faces hold the adjacent concentration at the solubility cs, and the concentration c eventually falls to zero. L = 1/√(4πna) is the gettering length.

For a single sphere, rho is the distance from its centre and ca the concentration far away; D times 4π·rho²·dc/d(rho) is the inward current. For the wafer, ca is the initial uniform concentration and Ψ(z) = ∫₀^∞ D(c − cs) dt, so −dΨ/dz at z = hh is the number of atoms per unit area collected by the front face. The profiles of c and Ψ are taken as given; the theorems evaluate their derivatives.
-/

open Real

namespace DiffusionOfADissolvedMetalTo

/-- For the steady profile c = ca − (ca − cs)·a/rho around a spherical sink, 4π·rho²·dc/d(rho), the inward current divided by D, equals 4πa(ca − cs) at every positive rho. -/
theorem sphere_area_times_concentration_gradient (ca cs a rho : ℝ) (hca : 0 < ca) (hcs : 0 < cs) (ha : 0 < a) (hrho : 0 < rho) :
    4 * π * rho ^ 2 * deriv (fun rho ↦ ca - (ca - cs) * a / rho) rho = 4 * π * a * (ca - cs) := by
  have hder : HasDerivAt (fun rho ↦ ca - (ca - cs) * a / rho) _ rho :=
    ((hasDerivAt_const _ ((ca - cs) * a)).fun_div (hasDerivAt_id' _) (by positivity)).const_sub ca
  rw [hder.deriv]
  field_simp
  ring

/-- For the profile Ψ = ca·L²·(1 − cosh(z/L)/cosh(hh/L)) of a wafer with both faces open, the amount collected per unit area of the front face, −dΨ/dz at z = hh, equals ca·L·tanh(hh/L). -/
theorem face_load_with_both_faces_open (L hh ca : ℝ) (hL : 0 < L) (hhh : 0 < hh) (hca : 0 < ca) :
    -deriv (fun z ↦ ca * L ^ 2 * (1 - cosh (z / L) / cosh (hh / L))) hh = ca * L * tanh (hh / L) := by
  have hder : HasDerivAt (fun z ↦ ca * L ^ 2 * (1 - cosh (z / L) / cosh (hh / L))) _ hh :=
    ((((hasDerivAt_id' _).div_const L).cosh.div_const (cosh (hh / L))).const_sub 1).const_mul (ca * L ^ 2)
  rw [hder.deriv]
  rw [Real.tanh_eq_sinh_div_cosh]
  field_simp

/-- For the profile Ψ = ca·L²·(1 − cosh((z + hh)/L)/cosh(2·hh/L)) of a wafer sealed at z = −hh, the amount collected per unit area of the open face, −dΨ/dz at z = hh, equals ca·L·tanh(2·hh/L). -/
theorem face_load_with_back_face_sealed (L hh ca : ℝ) (hL : 0 < L) (hhh : 0 < hh) (hca : 0 < ca) :
    -deriv (fun z ↦ ca * L ^ 2 * (1 - cosh ((z + hh) / L) / cosh (2 * hh / L))) hh = ca * L * tanh (2 * hh / L) := by
  have hder : HasDerivAt (fun z ↦ ca * L ^ 2 * (1 - cosh ((z + hh) / L) / cosh (2 * hh / L))) _ hh :=
    (((((hasDerivAt_id' _).add_const hh).div_const L).cosh.div_const (cosh (2 * hh / L))).const_sub 1).const_mul (ca * L ^ 2)
  rw [hder.deriv]
  simp only [Real.sinh_eq, Real.cosh_eq, Real.tanh_eq_sinh_div_cosh]
  field_simp
  ring

end DiffusionOfADissolvedMetalTo
